import Mathlib

/-!
# Separating a j-dependent pseudopotential into an averaged part and a spin-orbit part

A semilocal pseudopotential acts on a valence electron through radial potentials that depend on its orbital angular momentum l and total angular momentum j = l ± 1/2. With L and S in units of ħ, 2 L·S has the eigenvalue j(j+1) − l(l+1) − 3/4. At fixed l, the projectors on j = l + 1/2 and j = l − 1/2 are (l + 1 + 2 L·S)/(2l+1) and (l − 2 L·S)/(2l+1).

In the theorems, l is a positive real number. Vp and Vm are the potentials for j = l + 1/2 and j = l − 1/2 at one radius. Vb = ((l+1) Vp + l Vm)/(2l+1) is the j-averaged potential, and Vs = 2(Vp − Vm)/(2l+1) is the spin-orbit potential, the coefficient of L·S. The variable x is a positive real number standing in for L·S.
-/

open Real

namespace SeparatingAJDependentPseudopotentialInto

/-- For j = l + 1/2, the eigenvalue j(j+1) − l(l+1) − 3/4 of 2 L·S equals l. -/
theorem two_l_dot_s_eigenvalue_upper_j (l : ℝ) (hl : 0 < l) :
    (l + 1 / 2) * (l + 3 / 2) - l * (l + 1) - 3 / 4 = l := by
  ring

/-- For j = l − 1/2, the eigenvalue j(j+1) − l(l+1) − 3/4 of 2 L·S equals −(l+1). -/
theorem two_l_dot_s_eigenvalue_lower_j (l : ℝ) (hl : 0 < l) :
    (l - 1 / 2) * (l + 1 / 2) - l * (l + 1) - 3 / 4 = -(l + 1) := by
  ring

/-- With L·S replaced by a positive number x, the two potentials, each multiplied by its projector expression, add up to Vb + Vs x. -/
theorem projector_sum_eq_average_plus_spin_orbit (l Vp Vm x Vb Vs : ℝ) (hl : 0 < l) (hx : 0 < x)
    (eVb : Vb = ((l + 1) * Vp + l * Vm) / (2 * l + 1))
    (eVs : Vs = 2 * (Vp - Vm) / (2 * l + 1)) :
    Vp * (l + 1 + 2 * x) / (2 * l + 1) + Vm * (l - 2 * x) / (2 * l + 1) = Vb + Vs * x := by
  subst eVs eVb
  ring

/-- The j-averaged potential plus l/2 times the spin-orbit potential is the potential for j = l + 1/2. -/
theorem upper_j_potential_from_average_and_spin_orbit (l Vp Vm Vb Vs : ℝ) (hl : 0 < l) (eVb : Vb = ((l + 1) * Vp + l * Vm) / (2 * l + 1))
    (eVs : Vs = 2 * (Vp - Vm) / (2 * l + 1)) :
    Vb + Vs * l / 2 = Vp := by
  subst eVs eVb
  field_simp
  ring

/-- The j-averaged potential minus (l+1)/2 times the spin-orbit potential is the potential for j = l − 1/2. -/
theorem lower_j_potential_from_average_and_spin_orbit (l Vp Vm Vb Vs : ℝ) (hl : 0 < l) (eVb : Vb = ((l + 1) * Vp + l * Vm) / (2 * l + 1))
    (eVs : Vs = 2 * (Vp - Vm) / (2 * l + 1)) :
    Vb - Vs * (l + 1) / 2 = Vm := by
  subst eVs eVb
  field_simp
  ring

/-- The mean of the two potentials, weighted by the 2l + 2 states with j = l + 1/2 and the 2l states with j = l − 1/2, is the j-averaged potential. -/
theorem degeneracy_weighted_mean_eq_j_average (l Vp Vm Vb : ℝ) (hl : 0 < l) (eVb : Vb = ((l + 1) * Vp + l * Vm) / (2 * l + 1)) :
    ((2 * l + 2) * Vp + 2 * l * Vm) / (2 * (2 * l + 1)) = Vb := by
  subst eVb
  field_simp

/-- The equally weighted mean of the two potentials is the j-averaged potential minus one quarter of the spin-orbit potential. -/
theorem plain_mean_eq_j_average_minus_quarter_spin_orbit (l Vp Vm Vb Vs : ℝ) (hl : 0 < l) (eVb : Vb = ((l + 1) * Vp + l * Vm) / (2 * l + 1))
    (eVs : Vs = 2 * (Vp - Vm) / (2 * l + 1)) :
    (Vp + Vm) / 2 = Vb - Vs / 4 := by
  subst eVs eVb
  field_simp
  ring

/-- For l = 2, the j-averaged potential gives weight 3/5 to the j = 5/2 potential and weight 2/5 to the j = 3/2 potential. -/
theorem d_channel_j_average_weights (Vp Vm : ℝ) :
    ((2 + 1) * Vp + 2 * Vm) / (2 * 2 + 1) = 3 / 5 * Vp + 2 / 5 * Vm := by
  ring

/-- For l = 2, the spin-orbit potential is 2/5 of the j = 5/2 potential minus 2/5 of the j = 3/2 potential. -/
theorem d_channel_spin_orbit_potential (Vp Vm : ℝ) :
    2 * (Vp - Vm) / (2 * 2 + 1) = 2 / 5 * Vp - 2 / 5 * Vm := by
  ring

end SeparatingAJDependentPseudopotentialInto
